import Mathlib

/-!
# Charge and bias of an electron sheet with a finite density of states

A heterostructure comprises a metal contact, a barrier, a zero-thickness electron sheet, a spacer of thickness bb and permittivity ep, and an ideal back conductor in equilibrium with the sheet. The sheet's electrical depth dd is the barrier thickness times ep over the barrier permittivity. q is the elementary charge, th = k_BT, and z is (Fermi level − subband edge)/th. The single parabolic subband holds nz = nn·ln(1 + exp(z)) electrons per area, where nn is th times its density of states per area; fz is the Fermi occupation at its edge. The length lz is ep·th/(q²·nn), and rz = lz/bb. Qz is minus the metal's charge per area and Vz the reverse bias, both up to additive constants. The electrostatic relations Qz = −q·nz − ep·th·z/(q·bb) and Vz = Qz·dd/ep − th·z/q are taken as premises.
-/

open Real

namespace ChargeAndBiasOfAnElectron

/-- The derivative of the sheet density nn·ln(1 + exp(z)) with respect to the reduced Fermi level z is nn times the occupation fz = 1/(1 + exp(−z)) at the subband edge. -/
theorem sheet_density_deriv_eq_edge_occupation_mul (nn z fz : ℝ) (hnn : 0 < nn) (efz : fz = 1 / (1 + exp (-z))) :
    deriv (fun z ↦ nn * log (1 + exp z)) z = nn * fz := by
  subst efz
  have hder : HasDerivAt (fun z ↦ nn * log (1 + exp z)) _ z :=
    (((hasDerivAt_id' _).exp.const_add 1).log (by positivity)).const_mul nn
  rw [hder.deriv]
  simp only [Real.exp_add, Real.exp_sub, Real.exp_neg]
  field_simp
  ring

/-- The derivative of the charge per area −q·nz − ep·th·z/(q·bb) with respect to z is −q·nn·(fz + rz), where fz comes from the sheet and rz from the back conductor. -/
theorem charge_deriv_eq_sheet_plus_back_contact_terms (q ep nn bb th z fz lz rz : ℝ) (hq : 0 < q) (hep : 0 < ep) (hnn : 0 < nn) (hbb : 0 < bb)
    (hth : 0 < th) (efz : fz = 1 / (1 + exp (-z))) (elz : lz = ep * th / (q ^ 2 * nn))
    (erz : rz = lz / bb) :
    deriv (fun z ↦ (-q) * (nn * log (1 + exp z)) - ep * th * z / (q * bb)) z = (-q) * nn * (fz + rz) := by
  subst erz elz efz
  have hder : HasDerivAt (fun z ↦ (-q) * (nn * log (1 + exp z)) - ep * th * z / (q * bb)) _ z :=
    (((((hasDerivAt_id' _).exp.const_add 1).log (by positivity)).const_mul nn).const_mul (-q)).fun_sub (((hasDerivAt_id' _).const_mul (ep * th)).div_const (q * bb))
  rw [hder.deriv]
  simp only [Real.exp_add, Real.exp_sub, Real.exp_neg]
  field_simp
  ring

/-- The bias Vz equals −q/ep times the sum of the electron numbers per area weighted by their electrical depths: nz in the sheet at depth dd, and nn·rz·z on the back conductor at depth dd + bb. -/
theorem bias_eq_depth_weighted_sum_of_electrons (q ep dd nn bb th z nz Qz Vz lz rz : ℝ) (hq : 0 < q) (hep : 0 < ep) (hdd : 0 < dd)
    (hnn : 0 < nn) (hbb : 0 < bb) (hth : 0 < th) (enz : nz = nn * log (1 + exp z))
    (eQz : Qz = (-q) * nz - ep * th * z / (q * bb)) (eVz : Vz = Qz * dd / ep - th * z / q)
    (elz : lz = ep * th / (q ^ 2 * nn)) (erz : rz = lz / bb) :
    Vz = (-q) / ep * (dd * nz + (dd + bb) * nn * rz * z) := by
  subst erz elz eVz eQz enz
  field_simp
  ring

/-- The bias Vz is the sum of a term −(q·dd/ep)·nz from the sheet charge and a term −(1 + dd/bb)·th·z/q from the position of the subband edge relative to the Fermi level. -/
theorem bias_eq_sheet_charge_term_plus_subband_shift_term (q ep dd nn bb th z nz Qz Vz : ℝ) (hq : 0 < q) (hep : 0 < ep) (hdd : 0 < dd)
    (hnn : 0 < nn) (hbb : 0 < bb) (hth : 0 < th) (enz : nz = nn * log (1 + exp z))
    (eQz : Qz = (-q) * nz - ep * th * z / (q * bb)) (eVz : Vz = Qz * dd / ep - th * z / q) :
    Vz = (-q) * dd / ep * nz - (1 + dd / bb) * th * z / q := by
  subst eVz eQz enz
  field_simp
  ring

end ChargeAndBiasOfAnElectron
